import Mathlib

/-!
# Shift per phonon for an anharmonic circuit with positive anharmonicity

An anharmonic circuit with levels 0, 1, 2 and transition angular frequencies ω₀₁ and ω₁₂ is coupled to an acoustic mode of angular frequency ω_m. The coupling is V = ħg(a + a†)(b + b†), where a lowers the phonon number and b lowers the circuit level with the matrix elements of a harmonic oscillator. The coupling is weak, and the level shifts are taken from nondegenerate perturbation theory at second order in g.

The symbols are the coupling rate g, the detuning D = ω₀₁ − ω_m, the anharmonicity A = ω₁₂ − ω₀₁ and the sum Sg = ω₀₁ + ω_m. All four are positive here, so the circuit's upper transition has the higher frequency. The shift per phonon is the coefficient of the phonon number in the angular frequency of the 0–1 transition.
-/

open Real

namespace ShiftPerPhononForAnAnharmonic

/-- For the exchange terms a†b + ab†, the part 2g²/D from the two lowest circuit levels and the part −2g²/(D + A) from the third level add up to a shift per phonon of 2g²A/(D(D + A)). -/
theorem shift_per_phonon_from_exchange_terms (g D A : ℝ) (hg : 0 < g) (hD : 0 < D) (hA : 0 < A) :
    2 * g ^ 2 / D - 2 * g ^ 2 / (D + A) = 2 * g ^ 2 * A / (D * (D + A)) := by
  field_simp
  ring

/-- For the counter-rotating terms ab + a†b†, the two equal parts g²/Sg from the two lowest circuit levels and the part −2g²/(Sg + A) from the third level add up to a shift per phonon of 2g²A/(Sg(Sg + A)). -/
theorem shift_per_phonon_from_counter_rotating_terms (g A Sg : ℝ) (hg : 0 < g) (hA : 0 < A) (hSg : 0 < Sg) :
    g ^ 2 / Sg + g ^ 2 / Sg - 2 * g ^ 2 / (Sg + A) = 2 * g ^ 2 * A / (Sg * (Sg + A)) := by
  field_simp
  ring

end ShiftPerPhononForAnAnharmonic
